import Mathlib

/-!
# Hot electrons in a nonparabolic band: identities for the Kane band and phonon scattering

Nondegenerate electrons in an isotropic band ħ²k²/2m = γ(ε), heated by a steady uniform field, scatter off equilibrium single-energy phonons with constant matrix element. Here en is the energy ε above the band edge, mst the constant mass m, and hb is ħ.

For the Kane band, gamK is γ = ε(1+αε), ak the nonparabolicity α, kK the wave number k, vK the speed v, gK the density of states g (per volume, both spins), and aLoc is d(ln γ)/d(ln ε).

Kc is the coupling constant K, wq the phonon energy ħω, Nb the phonon occupation N. Sin and rateOut are the in- and out-scattering rates S and 1/τ for g = ε² and angle-averaged occupation f₀ = exp(−bε); bb is b. Fq is the force qE, l0 the local mean free path λ, and bLoc the leading-order two-term approximation to β = −d(ln f₀)/dε.
-/

open Real

namespace HotElectronsInANonparabolicBand

/-- On the Kane band, the speed v = ħk/[m(1+2αε)] equals the group velocity 1/(ħ dk/dε), assuming ħ dk/dε is nonzero. -/
theorem kane_speed_eq_group_velocity (en mst hb ak gamK kK vK : ℝ) (hen : 0 < en) (hmst : 0 < mst) (hhb : 0 < hb)
    (hak : 0 < ak)
    (hne : hb * deriv (fun en ↦ √(2 * mst * (en * (1 + ak * en))) / hb) en ≠ 0)
    (egamK : gamK = en * (1 + ak * en)) (ekK : kK = √(2 * mst * gamK) / hb)
    (evK : vK = hb * kK / (mst * (1 + 2 * ak * en))) :
    vK = 1 / (hb * deriv (fun en ↦ √(2 * mst * (en * (1 + ak * en))) / hb) en) := by
  subst evK ekK egamK
  have hder : HasDerivAt (fun en ↦ √(2 * mst * (en * (1 + ak * en))) / hb) _ en :=
    ((((hasDerivAt_id' _).fun_mul (((hasDerivAt_id' _).const_mul ak).const_add 1)).const_mul (2 * mst)).sqrt (by positivity)).div_const hb
  rw [hder.deriv]
  field_simp
  ring

/-- On the Kane band, the density of states g = mk(1+2αε)/(π²ħ²) equals (k²/π²) dk/dε. -/
theorem kane_density_of_states_eq_state_count (en mst hb ak gamK kK gK : ℝ) (hen : 0 < en) (hmst : 0 < mst) (hhb : 0 < hb)
    (hak : 0 < ak) (egamK : gamK = en * (1 + ak * en)) (ekK : kK = √(2 * mst * gamK) / hb)
    (egK : gK = mst * kK * (1 + 2 * ak * en) / (π ^ 2 * hb ^ 2)) :
    gK = kK ^ 2 * deriv (fun en ↦ √(2 * mst * (en * (1 + ak * en))) / hb) en / π ^ 2 := by
  subst egK ekK egamK
  have hder : HasDerivAt (fun en ↦ √(2 * mst * (en * (1 + ak * en))) / hb) _ en :=
    ((((hasDerivAt_id' _).fun_mul (((hasDerivAt_id' _).const_mul ak).const_add 1)).const_mul (2 * mst)).sqrt (by positivity)).div_const hb
  rw [hder.deriv]
  field_simp
  ring

/-- On the Kane band, the product of the density of states and the speed has the energy derivative d(gv)/dε = 2g/(ħk). -/
theorem kane_deriv_density_of_states_mul_speed (en mst hb ak gamK kK gK : ℝ) (hen : 0 < en) (hmst : 0 < mst) (hhb : 0 < hb)
    (hak : 0 < ak) (egamK : gamK = en * (1 + ak * en)) (ekK : kK = √(2 * mst * gamK) / hb)
    (egK : gK = mst * kK * (1 + 2 * ak * en) / (π ^ 2 * hb ^ 2)) :
    deriv (fun en ↦ mst * (√(2 * mst * (en * (1 + ak * en))) / hb) * (1 + 2 * ak * en) / (π ^ 2 * hb ^ 2) * (hb * (√(2 * mst * (en * (1 + ak * en))) / hb) / (mst * (1 + 2 * ak * en)))) en = 2 * gK / (hb * kK) := by
  subst egK ekK egamK
  have hder : HasDerivAt (fun en ↦ mst * (√(2 * mst * (en * (1 + ak * en))) / hb) * (1 + 2 * ak * en) / (π ^ 2 * hb ^ 2) * (hb * (√(2 * mst * (en * (1 + ak * en))) / hb) / (mst * (1 + 2 * ak * en)))) _ en :=
    ((((((((hasDerivAt_id' _).fun_mul (((hasDerivAt_id' _).const_mul ak).const_add 1)).const_mul (2 * mst)).sqrt (by positivity)).div_const hb).const_mul mst).fun_mul (((hasDerivAt_id' _).const_mul (2 * ak)).const_add 1)).div_const (π ^ 2 * hb ^ 2)).fun_mul (((((((hasDerivAt_id' _).fun_mul (((hasDerivAt_id' _).const_mul ak).const_add 1)).const_mul (2 * mst)).sqrt (by positivity)).div_const hb).const_mul hb).fun_div ((((hasDerivAt_id' _).const_mul (2 * ak)).const_add 1).const_mul mst) (by positivity))
  rw [hder.deriv]
  field_simp
  ring

/-- Take g(u) = u² and f₀(u) = exp(−bu) for all arguments u, and let R(u) = K g(u) g(u+ħω)[(N+1)f₀(u+ħω) − N f₀(u)] be the net rate of transitions from u+ħω down to u. Then R(ε) − R(ε−ħω) = g(ε)[S − f₀(ε)/τ]. -/
theorem collision_term_eq_difference_of_net_transition_rates (en Kc Nb wq bb Sin rateOut : ℝ) (hen : 0 < en) (hKc : 0 < Kc) (hNb : 0 < Nb)
    (hwq : 0 < wq) (hbb : 0 < bb)
    (eSin : Sin = Kc * ((Nb + 1) * (en + wq) ^ 2 * exp ((-bb) * (en + wq)) + Nb * (en - wq) ^ 2 * exp ((-bb) * (en - wq))))
    (erateOut : rateOut = Kc * ((Nb + 1) * (en - wq) ^ 2 + Nb * (en + wq) ^ 2)) :
    Kc * en ^ 2 * (en + wq) ^ 2 * ((Nb + 1) * exp ((-bb) * (en + wq)) - Nb * exp ((-bb) * en)) - Kc * (en - wq) ^ 2 * (en - wq + wq) ^ 2 * ((Nb + 1) * exp ((-bb) * (en - wq + wq)) - Nb * exp ((-bb) * (en - wq))) = en ^ 2 * (Sin - exp ((-bb) * en) * rateOut) := by
  subst erateOut eSin
  ring

/-- If the slope is β = 3Δ/(qEλ)², with mean energy loss per collision Δ = ħω/(2N+1), then (N+½)ħωβ = (3/2)(ħω/(qEλ))². -/
theorem inelasticity_parameter_eq_three_halves_energy_ratio_sq (Nb wq Fq l0 bLoc : ℝ) (hNb : 0 < Nb) (hwq : 0 < wq) (hFq : 0 < Fq) (hl0 : 0 < l0)
    (ebLoc : bLoc = 3 * (wq / (2 * Nb + 1)) / (Fq * l0) ^ 2) :
    (Nb + 1 / 2) * wq * bLoc = 3 / 2 * (wq / (Fq * l0)) ^ 2 := by
  subst ebLoc
  field_simp

/-- On the Kane band, the local band exponent (ε/γ) dγ/dε equals (1+2αε)/(1+αε). -/
theorem kane_local_band_exponent (en ak gamK aLoc : ℝ) (hen : 0 < en) (hak : 0 < ak) (egamK : gamK = en * (1 + ak * en))
    (eaLoc : aLoc = en * deriv (fun en ↦ en * (1 + ak * en)) en / gamK) :
    aLoc = (1 + 2 * ak * en) / (1 + ak * en) := by
  subst eaLoc egamK
  have hder : HasDerivAt (fun en ↦ en * (1 + ak * en)) _ en :=
    (hasDerivAt_id' _).fun_mul (((hasDerivAt_id' _).const_mul ak).const_add 1)
  rw [hder.deriv]
  field_simp
  ring

end HotElectronsInANonparabolicBand
